import Mathlib

/-!
# Relativistic shift of a penetrating valence level in a screened Coulomb field

One electron moves in a fixed potential running from −Zn/r near a point nucleus to −zt/r outside a finite core: Zn is the nuclear charge, zt the tail charge. Units are atomic, and b = α² is the squared fine-structure constant. The nonrelativistic energy is Es = −zt²/(2·ns²), where ns = n − μ is the effective quantum number and μ an energy-independent quantum defect; ks = j + 1/2.

To first order in b, the inner zone is taken to raise μ by b·Zn²/(2·ks). Sommerfeld's formula for the tail then gives the energy shift mended = Es·(b·Zn²/(ns·ks) − 3·b·zt²/(4·ns²)). The incorrect estimate faulty = Es·(b·Zn²/ns)·(1/ks − 3/(4·ns)) comes from the bare-nucleus formula by keeping Zn throughout and replacing n by ns. Both expressions are premises here; the theorems check calculus and algebra steps.
-/

open Real

namespace RelativisticShiftOfAPenetratingValence

/-- The derivative of the nonrelativistic energy −zt²/(2·ns²) with respect to the effective quantum number ns is zt²/ns³. -/
theorem deriv_energy_wrt_effective_quantum_number (zt ns : ℝ) (hzt : 0 < zt) (hns : 0 < ns) :
    deriv (fun ns ↦ (-zt ^ 2) / (2 * ns ^ 2)) ns = zt ^ 2 / ns ^ 3 := by
  have hder : HasDerivAt (fun ns ↦ (-zt ^ 2) / (2 * ns ^ 2)) _ ns :=
    (hasDerivAt_const _ (-zt ^ 2)).fun_div (((hasDerivAt_id' _).fun_pow 2).const_mul 2) (by positivity)
  rw [hder.deriv]
  field_simp
  ring

/-- At fixed ns, the derivative of the Sommerfeld factor 1/√(1 + zt²·b/ns²) with respect to b = α², taken at b = 0, is the nonrelativistic energy Es. -/
theorem deriv_sommerfeld_factor_at_zero_eq_nonrelativistic_energy (zt ns Es : ℝ) (hzt : 0 < zt) (hns : 0 < ns) (hne : √(1 + zt ^ 2 * 0 / ns ^ 2) ≠ 0)
    (eEs : Es = (-zt ^ 2) / (2 * ns ^ 2)) :
    deriv (fun b ↦ 1 / √(1 + zt ^ 2 * b / ns ^ 2)) 0 = Es := by
  subst eEs
  have hder : HasDerivAt (fun b ↦ 1 / √(1 + zt ^ 2 * b / ns ^ 2)) _ 0 :=
    (hasDerivAt_const _ 1).fun_div (((((hasDerivAt_id' _).const_mul (zt ^ 2)).div_const (ns ^ 2)).const_add 1).sqrt (by positivity)) (by positivity)
  rw [hder.deriv]
  simp
  ring

/-- In the relative shift mended/Es, the magnitude 3·b·zt²/(4·ns²) of the tail term divided by the inner-zone term b·Zn²/(ns·ks) equals 3·ks·zt²/(4·ns·Zn²). -/
theorem ratio_of_tail_term_to_inner_zone_term (Zn zt ks ns b : ℝ) (hZn : 0 < Zn) (hzt : 0 < zt) (hks : 0 < ks) (hns : 0 < ns)
    (hb : 0 < b) :
    3 * b * zt ^ 2 / (4 * ns ^ 2) / (b * Zn ^ 2 / (ns * ks)) = 3 * ks * zt ^ 2 / (4 * ns * Zn ^ 2) := by
  field_simp

/-- The incorrect energy shift minus the corrected one equals 3·b·zt²·(Zn² − zt²)/(8·ns⁴), which does not depend on ks = j + 1/2. -/
theorem faulty_shift_minus_mended_shift (Zn zt ks ns b Es faulty mended : ℝ) (hZn : 0 < Zn) (hzt : 0 < zt) (hks : 0 < ks)
    (hns : 0 < ns) (hb : 0 < b) (eEs : Es = (-zt ^ 2) / (2 * ns ^ 2))
    (efaulty : faulty = Es * b * Zn ^ 2 / ns * (1 / ks - 3 / (4 * ns)))
    (emended : mended = Es * (b * Zn ^ 2 / (ns * ks) - 3 * b * zt ^ 2 / (4 * ns ^ 2))) :
    faulty - mended = 3 * b * zt ^ 2 * (Zn ^ 2 - zt ^ 2) / (8 * ns ^ 4) := by
  subst emended efaulty eEs
  ring

end RelativisticShiftOfAPenetratingValence
